import Mathlib

/-!
# Capacitor spacing from square and hexagonal arrays: error propagation and a shared edge error

Upright cylindrical capacitors stand one per cell in a square and a hexagonal array. Both arrays have the same cell area and the same wall-to-wall spacing between nearest neighbours. The readings are x, the outer diameter in the square array; y, the outer diameter in the hexagonal array; and z, the wall-to-wall gap along the cell diagonal of the square array. The factor k is the hexagonal nearest-neighbour pitch divided by the square one.

The spacing follows from the two diameters as (y − k·x)/(k − 1), or from x and z as (z − (√2 − 1)·x)/√2. The readings have independent errors of equal standard uncertainty, so the variance of a result linear in them is that uncertainty squared times the sum of its squared partial derivatives. A shared edge error b makes both diameters read too large by b and the gap too small by b.
-/

open Real

namespace CapacitorSpacingFromSquareAndHexagonal

/-- For the spacing found from the square-array diameter and the diagonal gap, the squared partial derivatives with respect to these two readings add up to 2 − √2. -/
theorem sum_sq_deriv_spacing_from_diameter_and_gap (x z : ℝ) (hx : 0 < x) (hz : 0 < z) :
    (deriv (fun x ↦ (z - (√2 - 1) * x) / √2) x) ^ 2 + (deriv (fun z ↦ (z - (√2 - 1) * x) / √2) z) ^ 2 = 2 - √2 := by
  have hder1 : HasDerivAt (fun x ↦ (z - (√2 - 1) * x) / √2) _ x :=
    (((hasDerivAt_id' _).const_mul (√2 - 1)).const_sub z).div_const (√2)
  have hder2 : HasDerivAt (fun z ↦ (z - (√2 - 1) * x) / √2) _ z :=
    ((hasDerivAt_id' _).sub_const ((√2 - 1) * x)).div_const (√2)
  rw [hder1.deriv, hder2.deriv]
  grind

/-- The residual is the measured difference of the two diameters minus the difference (k − 1)(x + z)/√2 predicted from x and z. Its squared partial derivatives with respect to the three readings add up to 2(1 + c + c²), where c = (k − 1)/√2. -/
theorem sum_sq_deriv_diameter_residual (x y z k : ℝ) (hx : 0 < x) (hy : 0 < y) (hz : 0 < z) (hk : 0 < k) :
    (deriv (fun x ↦ y - x - (k - 1) * (x + z) / √2) x) ^ 2 + (deriv (fun y ↦ y - x - (k - 1) * (x + z) / √2) y) ^ 2 + (deriv (fun z ↦ y - x - (k - 1) * (x + z) / √2) z) ^ 2 = 2 * (1 + (k - 1) / √2 + (k - 1) ^ 2 / 2) := by
  have hder1 : HasDerivAt (fun x ↦ y - x - (k - 1) * (x + z) / √2) _ x :=
    ((hasDerivAt_id' _).const_sub y).fun_sub ((((hasDerivAt_id' _).add_const z).const_mul (k - 1)).div_const (√2))
  have hder2 : HasDerivAt (fun y ↦ y - x - (k - 1) * (x + z) / √2) _ y :=
    ((hasDerivAt_id' _).sub_const x).sub_const ((k - 1) * (x + z) / √2)
  have hder3 : HasDerivAt (fun z ↦ y - x - (k - 1) * (x + z) / √2) _ z :=
    ((((hasDerivAt_id' _).const_add x).const_mul (k - 1)).div_const (√2)).const_sub (y - x)
  rw [hder1.deriv, hder2.deriv, hder3.deriv]
  grind

/-- If both diameters read too large by b, the spacing found from them comes out too small by b. -/
theorem spacing_from_diameters_shift_by_edge_error (x y k b : ℝ) (hx : 0 < x) (hy : 0 < y) (hk : 0 < k) (hb : 0 < b) (hne : k - 1 ≠ 0) :
    (y + b - k * (x + b)) / (k - 1) = (y - k * x) / (k - 1) - b := by
  field_simp
  ring

/-- If the square-array diameter reads too large by b and the diagonal gap too small by b, the spacing found from them comes out too small by b. -/
theorem spacing_from_diameter_and_gap_shift_by_edge_error (x z b : ℝ) (hx : 0 < x) (hz : 0 < z) (hb : 0 < b) :
    (z - b - (√2 - 1) * (x + b)) / √2 = (z - (√2 - 1) * x) / √2 - b := by
  field_simp
  ring

end CapacitorSpacingFromSquareAndHexagonal
